import Mathlib

/-!
# Formic acid on nickel oxide: coverage, reaction order and apparent activation energy

Formic acid reduces nickel oxide in two steps: a free oxide site forms formate (rate a), and formate decomposes to metal (rate b), which exposes the next oxide unit at once. tht is the formate coverage at time t, starting from none. q is the acid pressure and k the rate constant of formation, so a = k·q.

With x = 1/(RT), formation, decomposition and the return of formate to free oxide have constant molar activation energies e1, e2, e3 and prefactors A1, A2, A3. A1 includes the fixed acid pressure or, for thn, the fixed molar density. At fixed pressure the three rates are ax, bx and cx, with sum dx; at fixed density formation has rate ax/x. thx and thn are the steady coverages without return at fixed pressure and fixed density.
-/

open Real

namespace FormicAcidOnNickelOxideCoverage

/-- The coverage tht = a/(a + b)·(1 − exp(−(a + b)·t)) changes at the rate of formate formation on free sites minus the rate of formate decomposition. -/
theorem formate_coverage_satisfies_rate_balance (a b t tht : ℝ) (ha : 0 < a) (hb : 0 < b) (ht : 0 < t)
    (etht : tht = a / (a + b) * (1 - exp ((-(a + b)) * t))) :
    deriv (fun t ↦ a / (a + b) * (1 - exp ((-(a + b)) * t))) t = a * (1 - tht) - b * tht := by
  subst etht
  have hder : HasDerivAt (fun t ↦ a / (a + b) * (1 - exp ((-(a + b)) * t))) _ t :=
    (((hasDerivAt_id' _).const_mul (-(a + b))).exp.const_sub 1).const_mul (a / (a + b))
  rw [hder.deriv]
  field_simp
  ring

/-- At fixed pressure, the apparent activation energy, which is minus the derivative of the logarithm of the steady rate with respect to x, is the mean of e1 and e2 with the weights 1 − thx and thx. -/
theorem apparent_energy_is_coverage_weighted_mean (x A1 A2 e1 e2 ax bx thx : ℝ) (hx : 0 < x) (hA1 : 0 < A1) (hA2 : 0 < A2) (he1 : 0 < e1)
    (he2 : 0 < e2) (eax : ax = A1 * exp ((-e1) * x)) (ebx : bx = A2 * exp ((-e2) * x))
    (ethx : thx = ax / (ax + bx)) :
    -deriv (fun x ↦ log (A1 * exp ((-e1) * x) * (A2 * exp ((-e2) * x)) / (A1 * exp ((-e1) * x) + A2 * exp ((-e2) * x)))) x = (1 - thx) * e1 + thx * e2 := by
  subst ethx ebx eax
  have hder : HasDerivAt (fun x ↦ log (A1 * exp ((-e1) * x) * (A2 * exp ((-e2) * x)) / (A1 * exp ((-e1) * x) + A2 * exp ((-e2) * x)))) _ x :=
    (((((hasDerivAt_id' _).const_mul (-e1)).exp.const_mul A1).fun_mul (((hasDerivAt_id' _).const_mul (-e2)).exp.const_mul A2)).fun_div ((((hasDerivAt_id' _).const_mul (-e1)).exp.const_mul A1).fun_add (((hasDerivAt_id' _).const_mul (-e2)).exp.const_mul A2)) (by positivity)).log (by positivity)
  rw [hder.deriv]
  field_simp
  ring

/-- At fixed temperature, the order of the steady rate in the acid pressure q is b/(k·q + b). -/
theorem reaction_order_in_acid_pressure (b k q : ℝ) (hb : 0 < b) (hk : 0 < k) (hq : 0 < q) :
    q * deriv (fun q ↦ log (k * q * b / (k * q + b))) q = b / (k * q + b) := by
  have hder : HasDerivAt (fun q ↦ log (k * q * b / (k * q + b))) _ q :=
    ((((hasDerivAt_id' _).const_mul k).mul_const b).fun_div (((hasDerivAt_id' _).const_mul k).add_const b) (by positivity)).log (by positivity)
  rw [hder.deriv]
  field_simp
  ring

/-- For an ideal gas at fixed molar density, the apparent activation energy is the mean of e1 + RT and e2 with the weights 1 − thn and thn, where RT appears as 1/x. -/
theorem apparent_energy_at_fixed_gas_density (x A1 A2 e1 e2 ax bx thn : ℝ) (hx : 0 < x) (hA1 : 0 < A1) (hA2 : 0 < A2) (he1 : 0 < e1)
    (he2 : 0 < e2) (eax : ax = A1 * exp ((-e1) * x)) (ebx : bx = A2 * exp ((-e2) * x))
    (ethn : thn = ax / x / (ax / x + bx)) :
    -deriv (fun x ↦ log (A1 * exp ((-e1) * x) / x * (A2 * exp ((-e2) * x)) / (A1 * exp ((-e1) * x) / x + A2 * exp ((-e2) * x)))) x = (1 - thn) * (e1 + 1 / x) + thn * e2 := by
  subst ethn ebx eax
  have hder : HasDerivAt (fun x ↦ log (A1 * exp ((-e1) * x) / x * (A2 * exp ((-e2) * x)) / (A1 * exp ((-e1) * x) / x + A2 * exp ((-e2) * x)))) _ x :=
    ((((((hasDerivAt_id' _).const_mul (-e1)).exp.const_mul A1).fun_div (hasDerivAt_id' _) (by positivity)).fun_mul (((hasDerivAt_id' _).const_mul (-e2)).exp.const_mul A2)).fun_div (((((hasDerivAt_id' _).const_mul (-e1)).exp.const_mul A1).fun_div (hasDerivAt_id' _) (by positivity)).fun_add (((hasDerivAt_id' _).const_mul (-e2)).exp.const_mul A2)) (by positivity)).log (by positivity)
  rw [hder.deriv]
  field_simp
  ring

/-- If formate can also return to free oxide, the apparent activation energy at fixed pressure is the mean of e1 and e2 weighted by the free fraction and the formate coverage ax/dx, plus the term (cx/dx)·(e2 − e3). -/
theorem apparent_energy_with_formate_return (x A1 A2 A3 e1 e2 e3 ax cx bx dx : ℝ) (hx : 0 < x) (hA1 : 0 < A1) (hA2 : 0 < A2)
    (hA3 : 0 < A3) (he1 : 0 < e1) (he2 : 0 < e2) (he3 : 0 < e3)
    (eax : ax = A1 * exp ((-e1) * x)) (ecx : cx = A3 * exp ((-e3) * x))
    (ebx : bx = A2 * exp ((-e2) * x)) (edx : dx = ax + bx + cx) :
    -deriv (fun x ↦ log (A1 * exp ((-e1) * x) * (A2 * exp ((-e2) * x)) / (A1 * exp ((-e1) * x) + A2 * exp ((-e2) * x) + A3 * exp ((-e3) * x)))) x = (1 - ax / dx) * e1 + ax / dx * e2 + cx / dx * (e2 - e3) := by
  subst edx ebx ecx eax
  have hder : HasDerivAt (fun x ↦ log (A1 * exp ((-e1) * x) * (A2 * exp ((-e2) * x)) / (A1 * exp ((-e1) * x) + A2 * exp ((-e2) * x) + A3 * exp ((-e3) * x)))) _ x :=
    (((((hasDerivAt_id' _).const_mul (-e1)).exp.const_mul A1).fun_mul (((hasDerivAt_id' _).const_mul (-e2)).exp.const_mul A2)).fun_div (((((hasDerivAt_id' _).const_mul (-e1)).exp.const_mul A1).fun_add (((hasDerivAt_id' _).const_mul (-e2)).exp.const_mul A2)).fun_add (((hasDerivAt_id' _).const_mul (-e3)).exp.const_mul A3)) (by positivity)).log (by positivity)
  rw [hder.deriv]
  field_simp
  ring

end FormicAcidOnNickelOxideCoverage
